import Mathlib

/-!
# Transverse optical binding of two dipoles: the spacing dependence of the force

Two identical, uncharged point electric dipoles in vacuum have spacing r along a line perpendicular to a plane light wave of wavenumber k; xi = kr > 0. A dipole p produces the field k³gp/(4πε₀) at its partner. The real part of g is f⊥ = cos(xi)/xi − sin(xi)/xi² − cos(xi)/xi³ for polarisation perpendicular to the line, and f∥ = 2(sin(xi)/xi² + cos(xi)/xi³) for parallel polarisation. The time-averaged force along the line (repulsion counted positive) is a positive factor times f⊥′ or f∥′, where primes denote derivatives with respect to xi. This physics is taken as given.

PP = xi³ − 3xi and QQ = 2xi² − 3 are the coefficients of sin(xi) and cos(xi) in −xi⁴·f⊥′. M2 and N2 are the squared amplitudes (sums of the squared sine and cosine coefficients) of −xi⁴·f⊥′ and xi⁴·f∥′/2, respectively.
-/

open Real

namespace TransverseOpticalBindingOfTwoDipoles

/-- For perpendicular polarisation and xi > 0, the derivative of f⊥ with respect to xi is −(PP·sin(xi) + QQ·cos(xi))/xi⁴. -/
theorem deriv_perpendicular_field_real_part (xi PP QQ : ℝ) (hxi : 0 < xi) (ePP : PP = xi ^ 3 - 3 * xi) (eQQ : QQ = 2 * xi ^ 2 - 3) :
    deriv (fun xi ↦ cos xi / xi - sin xi / xi ^ 2 - cos xi / xi ^ 3) xi = (-(PP * sin xi + QQ * cos xi)) / xi ^ 4 := by
  subst eQQ ePP
  have hder : HasDerivAt (fun xi ↦ cos xi / xi - sin xi / xi ^ 2 - cos xi / xi ^ 3) _ xi :=
    (((hasDerivAt_id' _).cos.fun_div (hasDerivAt_id' _) (by positivity)).fun_sub ((hasDerivAt_id' _).sin.fun_div ((hasDerivAt_id' _).fun_pow 2) (by positivity))).fun_sub ((hasDerivAt_id' _).cos.fun_div ((hasDerivAt_id' _).fun_pow 3) (by positivity))
  rw [hder.deriv]
  field_simp
  ring

/-- For perpendicular polarisation, the squares of the sine and cosine coefficients PP and QQ add up to M2 = xi⁶ − 2xi⁴ − 3xi² + 9. -/
theorem perpendicular_sum_of_squared_coefficients (xi M2 PP QQ : ℝ) (hxi : 0 < xi) (eM2 : M2 = xi ^ 6 - 2 * xi ^ 4 - 3 * xi ^ 2 + 9)
    (ePP : PP = xi ^ 3 - 3 * xi) (eQQ : QQ = 2 * xi ^ 2 - 3) :
    PP ^ 2 + QQ ^ 2 = M2 := by
  subst eQQ ePP eM2
  ring

/-- For parallel polarisation and xi > 0, the derivative of f∥ with respect to xi is 2((xi² − 3)·cos(xi) − 3xi·sin(xi))/xi⁴. -/
theorem deriv_parallel_field_real_part (xi : ℝ) (hxi : 0 < xi) :
    deriv (fun xi ↦ 2 * (sin xi / xi ^ 2 + cos xi / xi ^ 3)) xi = 2 * ((xi ^ 2 - 3) * cos xi - 3 * xi * sin xi) / xi ^ 4 := by
  have hder : HasDerivAt (fun xi ↦ 2 * (sin xi / xi ^ 2 + cos xi / xi ^ 3)) _ xi :=
    (((hasDerivAt_id' _).sin.fun_div ((hasDerivAt_id' _).fun_pow 2) (by positivity)).fun_add ((hasDerivAt_id' _).cos.fun_div ((hasDerivAt_id' _).fun_pow 3) (by positivity))).const_mul 2
  rw [hder.deriv]
  field_simp
  ring

/-- For parallel polarisation, the squares of the cosine coefficient xi² − 3 and the sine coefficient −3xi add up to N2 = xi⁴ + 3xi² + 9. -/
theorem parallel_sum_of_squared_coefficients (xi N2 : ℝ) (hxi : 0 < xi) (eN2 : N2 = xi ^ 4 + 3 * xi ^ 2 + 9) :
    (xi ^ 2 - 3) ^ 2 + 9 * xi ^ 2 = N2 := by
  subst eN2
  ring

end TransverseOpticalBindingOfTwoDipoles
